import Mathlib

/-!
# Static latch-up of a striped IGBT: body bias, electron injection and onset

In a striped IGBT, holes collected by the p body flow beneath the n⁺ source, from the channel end x=0 to the shorting contact x=L1, forward biasing the source junction. This body sheet has thickness t1, acceptor density N1, electron and hole mobilities m1, m2, and sheet resistance R1=1/(q1·m2·N1·t1); y is depth. Assumed are steady state, low injection, no recombination and zero electron density at y=t1. J1 is anode current density, p1 half-pitch, al pnp gain, q1 elementary charge, V1 thermal voltage, n1 intrinsic density. Uniform hole entry gives the bias a1·(L1²−x²), with a1=al·J1·p1·R1/(2·L1). With all holes entering at x=0, u is the peak bias divided by V1, and the injected and channel electron currents per stripe length are jₛ·L1·F(u) and jₛ·L1·(Λu−F(u)), where F(u)=(eᵘ−1)/u, jₛ=q1·m1·V1·n1²/(N1·t1) and Λ=(1−al)·V1/(al·R1·jₛ·L1²). Latch-up occurs at the channel current's maximum, where F′(u)=Λ.
-/

open Real

namespace StaticLatchUpOfAStriped

/-- For the linear bias V(x) = al·J1·p1·R1·(L1 − x), the lateral hole current −(dV/dx)/R1 equals the collected hole current al·J1·p1, independent of x. -/
theorem linear_body_bias_carries_collected_hole_current (x al J1 p1 R1 L1 : ℝ) (hx : 0 < x) (hal : 0 < al) (hJ1 : 0 < J1) (hp1 : 0 < p1)
    (hR1 : 0 < R1) (hL1 : 0 < L1) :
    (-deriv (fun x ↦ al * J1 * p1 * R1 * (L1 - x)) x) / R1 = al * J1 * p1 := by
  have hder : HasDerivAt (fun x ↦ al * J1 * p1 * R1 * (L1 - x)) _ x :=
    ((hasDerivAt_id' _).const_sub L1).const_mul (al * J1 * p1 * R1)
  rw [hder.deriv]
  field_simp

/-- For the parabolic bias V(x) = a1·(L1² − x²) and the electron density nₑ = (n1²/N1)·exp(V(x)/V1)·(1 − y/t1), the vertical diffusion current density towards the source, q1·m1·V1·(−∂nₑ/∂y), equals jₛ·exp(V(x)/V1), independent of depth. -/
theorem electron_diffusion_current_for_parabolic_bias (x y L1 V1 q1 m1 N1 t1 n1 a1 : ℝ) (hx : 0 < x) (hy : 0 < y) (hL1 : 0 < L1) (hV1 : 0 < V1)
    (hq1 : 0 < q1) (hm1 : 0 < m1) (hN1 : 0 < N1) (ht1 : 0 < t1) (hn1 : 0 < n1) (ha1 : 0 < a1) :
    (-q1) * m1 * V1 * deriv (fun y ↦ n1 ^ 2 / N1 * exp (a1 * (L1 ^ 2 - x ^ 2) / V1) * (1 - y / t1)) y = q1 * m1 * V1 * n1 ^ 2 / (N1 * t1) * exp (a1 * (L1 ^ 2 - x ^ 2) / V1) := by
  have hder : HasDerivAt (fun y ↦ n1 ^ 2 / N1 * exp (a1 * (L1 ^ 2 - x ^ 2) / V1) * (1 - y / t1)) _ y :=
    (((hasDerivAt_id' _).div_const t1).const_sub 1).const_mul (n1 ^ 2 / N1 * exp (a1 * (L1 ^ 2 - x ^ 2) / V1))
  rw [hder.deriv]
  ring

/-- For u > 0, the normalized injected electron current F(u) = (eᵘ − 1)/u has the derivative F′(u) = ((u − 1)eᵘ + 1)/u². -/
theorem derivative_of_normalized_injected_current (u : ℝ) (hu : 0 < u) :
    deriv (fun u ↦ (exp u - 1) / u) u = ((u - 1) * exp u + 1) / u ^ 2 := by
  have hder : HasDerivAt (fun u ↦ (exp u - 1) / u) _ u :=
    ((hasDerivAt_id' _).exp.sub_const 1).fun_div (hasDerivAt_id' _) (by positivity)
  rw [hder.deriv]
  ring

/-- With the expressions for R1 and jₛ inserted, the parameter Λ = (1 − al)·V1/(al·R1·jₛ·L1²) equals ((1 − al)/al)·(m2/m1)·(N1·t1/(n1·L1))². -/
theorem latch_up_parameter_in_terms_of_doping_and_geometry (al L1 V1 q1 m1 m2 N1 t1 n1 : ℝ) (hal : 0 < al) (hL1 : 0 < L1) (hV1 : 0 < V1)
    (hq1 : 0 < q1) (hm1 : 0 < m1) (hm2 : 0 < m2) (hN1 : 0 < N1) (ht1 : 0 < t1) (hn1 : 0 < n1) :
    (1 - al) * V1 / (al * (1 / (q1 * m2 * N1 * t1)) * (q1 * m1 * V1 * n1 ^ 2 / (N1 * t1)) * L1 ^ 2) = (1 - al) / al * (m2 / m1) * (N1 * t1 / (n1 * L1)) ^ 2 := by
  field_simp

/-- For u > 0, u·F′(u) − F(u) = ((u − 2)eᵘ + 2)/u. At the onset of latch-up, where F′(u) = Λ, this is the channel current in units of jₛ·L1. -/
theorem normalized_channel_current_at_onset (u : ℝ) (hu : 0 < u) :
    u * deriv (fun u ↦ (exp u - 1) / u) u - (exp u - 1) / u = ((u - 2) * exp u + 2) / u := by
  have hder : HasDerivAt (fun u ↦ (exp u - 1) / u) _ u :=
    ((hasDerivAt_id' _).exp.sub_const 1).fun_div (hasDerivAt_id' _) (by positivity)
  rw [hder.deriv]
  field_simp
  ring

/-- For u > 0 and nonzero denominators, F(u)/(u·F′(u)) = (eᵘ − 1)/((u − 1)eᵘ + 1). At the onset of latch-up, where F′(u) = Λ, this is the share of the total electron current that the source injects across the sheet. -/
theorem injected_share_of_electron_current_at_onset (u : ℝ) (hu : 0 < u) (hne : u * deriv (fun u ↦ (exp u - 1) / u) u ≠ 0)
    (hne1 : (u - 1) * exp u + 1 ≠ 0) :
    (exp u - 1) / u / (u * deriv (fun u ↦ (exp u - 1) / u) u) = (exp u - 1) / ((u - 1) * exp u + 1) := by
  have hder : HasDerivAt (fun u ↦ (exp u - 1) / u) _ u :=
    ((hasDerivAt_id' _).exp.sub_const 1).fun_div (hasDerivAt_id' _) (by positivity)
  rw [hder.deriv]
  field_simp
  ring

end StaticLatchUpOfAStriped
